import Mathlib

/-!
# Direct and relayed hits of an ion on atoms in a layered crystal

An ion of mass m1 and speed v strikes an atom of mass m2, at rest in the top layer of a crystal, head-on. All motion is along one line. During contact the two repel each other with the force ks · s, where ks is the contact stiffness and s is the compression, the contact distance minus the actual distance. The time t counts from the start of contact, om = √(ks · (m1 + m2) / (m1 · m2)) is the angular frequency of the compression s = (v / om) · sin(om · t), and contact ends at t = π / om.

An atom of mass m3 in the next layer, also at rest at first, can be hit in two ways: directly by the ion, or by the atom of mass m2 after the ion has struck that one. The collisions are elastic, and the two collisions of the relay are separate.
-/

open Real

namespace DirectAndRelayedHitsOfAn

/-- For the atom velocity m1 · v / (m1 + m2) · (1 − cos(om · t)), the atom's mass times its acceleration equals the contact force ks · (v / om) · sin(om · t). -/
theorem struck_atom_mass_mul_acceleration_eq_contact_force (m1 m2 ks v t om : ℝ) (hm1 : 0 < m1) (hm2 : 0 < m2) (hks : 0 < ks) (hv : 0 < v)
    (ht : 0 < t) (eom : om = √(ks * (m1 + m2) / (m1 * m2))) :
    m2 * deriv (fun t ↦ m1 * v / (m1 + m2) * (1 - cos (√(ks * (m1 + m2) / (m1 * m2)) * t))) t = ks * v / om * sin (om * t) := by
  subst eom
  have hder : HasDerivAt (fun t ↦ m1 * v / (m1 + m2) * (1 - cos (√(ks * (m1 + m2) / (m1 * m2)) * t))) _ t :=
    (((hasDerivAt_id' _).const_mul (√(ks * (m1 + m2) / (m1 * m2)))).cos.const_sub 1).const_mul (m1 * v / (m1 + m2))
  rw [hder.deriv]
  grind

/-- With the final velocities (m1 − m2) / (m1 + m2) · v of the ion and 2 · m1 · v / (m1 + m2) of the struck atom, the total kinetic energy equals that of the incoming ion. -/
theorem kinetic_energy_after_collision_eq_before (m1 m2 v : ℝ) (hm1 : 0 < m1) (hm2 : 0 < m2) (hv : 0 < v) :
    m1 * ((m1 - m2) / (m1 + m2) * v) ^ 2 / 2 + m2 * (2 * m1 * v / (m1 + m2)) ^ 2 / 2 = m1 * v ^ 2 / 2 := by
  field_simp
  ring

/-- The ratio of the velocity that the atom of mass m3 gets from the relayed hit to the one it gets from the direct hit, 2 · m2 · (m1 + m3) / ((m1 + m2) · (m2 + m3)), equals 1 plus (m1 − m2) · (m2 − m3) / ((m1 + m2) · (m2 + m3)). -/
theorem relayed_to_direct_velocity_ratio_eq_one_add (m1 m2 m3 : ℝ) (hm1 : 0 < m1) (hm2 : 0 < m2) (hm3 : 0 < m3) :
    2 * m2 * (m1 + m3) / ((m1 + m2) * (m2 + m3)) = 1 + (m1 - m2) * (m2 - m3) / ((m1 + m2) * (m2 + m3)) := by
  field_simp
  ring

end DirectAndRelayedHitsOfAn
